import Mathlib

/-!
# Derivatives of the electrostatic potential of a nucleus in a 1s charge cloud

A point nucleus of charge Ze sits at the origin of a homogeneous linear dielectric with relative permittivity εᵣ; e is the elementary charge. It is surrounded by the frozen mean charge density of n electrons (n may be a mean occupation) in the 1s Slater orbital ψ(r) = √(z³/π)·exp(−zr). Here r is the distance from the nucleus and z the orbital exponent, an inverse length. With k = e/(4πε₀εᵣ), the electrostatic potential that vanishes at infinity is

V(r) = k·[(Z − n)/r + n(z + 1/r)·exp(−2zr)].

The theorems take this expression as given. Its first term is the potential of the net charge placed at the nucleus; the second is the penetration term. With the dimensionless distance x = zr, the ratio of the penetration term to kn/r is η(x) = (1 + x)·exp(−2x). The variables r, z, Z, n and x are positive.
-/

open Real

namespace DerivativesOfTheElectrostaticPotentialOf

/-- The derivative with respect to r of rV/k = Z − n + n(1 + zr)·exp(−2zr) is −nz(1 + 2zr)·exp(−2zr). -/
theorem radial_derivative_of_distance_times_potential (r z Z n : ℝ) (hr : 0 < r) (hz : 0 < z) (hZ : 0 < Z) (hn : 0 < n) :
    deriv (fun r ↦ Z - n + n * (1 + z * r) * exp ((-2) * z * r)) r = (-n) * z * (1 + 2 * z * r) * exp ((-2) * z * r) := by
  have hder : HasDerivAt (fun r ↦ Z - n + n * (1 + z * r) * exp ((-2) * z * r)) _ r :=
    (((((hasDerivAt_id' _).const_mul z).const_add 1).const_mul n).fun_mul ((hasDerivAt_id' _).const_mul ((-2) * z)).exp).const_add (Z - n)
  rw [hder.deriv]
  ring

/-- The outward radial electric field divided by k, that is −d(V/k)/dr, equals [Z − n + n(1 + 2zr + 2z²r²)·exp(−2zr)]/r². -/
theorem radial_field_from_potential (r z Z n : ℝ) (hr : 0 < r) (hz : 0 < z) (hZ : 0 < Z) (hn : 0 < n) :
    -deriv (fun r ↦ (Z - n) / r + n * (z + 1 / r) * exp ((-2) * z * r)) r = (Z - n + n * (1 + 2 * z * r + 2 * z ^ 2 * r ^ 2) * exp ((-2) * z * r)) / r ^ 2 := by
  have hder : HasDerivAt (fun r ↦ (Z - n) / r + n * (z + 1 / r) * exp ((-2) * z * r)) _ r :=
    ((hasDerivAt_const _ (Z - n)).fun_div (hasDerivAt_id' _) (by positivity)).fun_add (((((hasDerivAt_const _ 1).fun_div (hasDerivAt_id' _) (by positivity)).const_add z).const_mul n).fun_mul ((hasDerivAt_id' _).const_mul ((-2) * z)).exp)
  rw [hder.deriv]
  field_simp
  ring

/-- The derivative of the ratio η(x) = (1 + x)·exp(−2x) with respect to the dimensionless distance x is −(1 + 2x)·exp(−2x). -/
theorem derivative_of_penetration_ratio (x : ℝ) (hx : 0 < x) :
    deriv (fun x ↦ (1 + x) * exp ((-2) * x)) x = (-(1 + 2 * x)) * exp ((-2) * x) := by
  have hder : HasDerivAt (fun x ↦ (1 + x) * exp ((-2) * x)) _ x :=
    ((hasDerivAt_id' _).const_add 1).fun_mul ((hasDerivAt_id' _).const_mul (-2)).exp
  rw [hder.deriv]
  ring

end DerivativesOfTheElectrostaticPotentialOf
